import Mathlib

/-!
# Energy transfer and mean energy in sputtering

Ions strike a solid and eject atoms from it. The largest energy that an atom can receive inside the solid is taken as that passed on by an ion to an atom at rest in a head-on elastic collision. In energy_transfer_from_speed_ratio, u is the ion mass, w the atom mass and 2u/(u + w) the speed of the struck atom divided by the initial speed of the ion. In deriv_energy_transfer_mass_ratio, q is the ion mass divided by the atom mass.

In deriv_approx_mean_energy_barrier, u is instead the energy of a planar surface barrier, and t is the cutoff energy of the atoms inside. Their directions are isotropic, and their flux per unit energy falls as the inverse square of the energy up to t. For t ≫ u, the mean energy of the emitted atoms is approximately 2u(log(t/u) − 3/2), with log the natural logarithm.
-/

open Real

namespace EnergyTransferAndMeanEnergyIn

/-- For a speed ratio of 2u/(u + w), the kinetic energy of the struck atom divided by the initial kinetic energy of the ion is 4uw/(u + w)². -/
theorem energy_transfer_from_speed_ratio (u w : ℝ) (hu : 0 < u) (hw : 0 < w) :
    w * (2 * u / (u + w)) ^ 2 / u = 4 * u * w / (u + w) ^ 2 := by
  field_simp
  ring

/-- The derivative of the transferred energy fraction 4q/(1 + q)² with respect to the mass ratio q is 4(1 − q)/(1 + q)³. -/
theorem deriv_energy_transfer_mass_ratio (q : ℝ) (hq : 0 < q) :
    deriv (fun q ↦ 4 * q / (1 + q) ^ 2) q = 4 * (1 - q) / (1 + q) ^ 3 := by
  have hder : HasDerivAt (fun q ↦ 4 * q / (1 + q) ^ 2) _ q :=
    ((hasDerivAt_id' _).const_mul 4).fun_div (((hasDerivAt_id' _).const_add 1).fun_pow 2) (by positivity)
  rw [hder.deriv]
  field_simp
  ring

/-- At fixed cutoff energy t, the derivative of the approximate mean energy 2u(log(t/u) − 3/2) with respect to the barrier energy u is 2(log(t/u) − 5/2). -/
theorem deriv_approx_mean_energy_barrier (u t : ℝ) (hu : 0 < u) (ht : 0 < t) :
    deriv (fun u ↦ 2 * u * (log (t / u) - 3 / 2)) u = 2 * (log (t / u) - 5 / 2) := by
  have hder : HasDerivAt (fun u ↦ 2 * u * (log (t / u) - 3 / 2)) _ u :=
    ((hasDerivAt_id' _).const_mul 2).fun_mul ((((hasDerivAt_const _ t).fun_div (hasDerivAt_id' _) (by positivity)).log (by positivity)).sub_const (3 / 2))
  rw [hder.deriv]
  field_simp
  ring

end EnergyTransferAndMeanEnergyIn
